import Mathlib

/-!
# Width of a metal line at fixed delay

A uniform metal line of length l and width ww has the resistivity ρ₀(1 + bb/ww), where bb is a fixed positive length. Its whole cross-section conducts. It is driven by a source without resistance, its far end is open, and inductance and leakage are neglected. The aspect ratio A (height over width), the capacitance per length c and the Elmore delay T are held fixed. The width then obeys ww³/(ww + bb) = K·l², with K = ρ₀c/(2AT). Along this family of lines with equal delay, the growth exponent of the width is p = d ln ww / d ln l = 2(ww + bb)/(2·ww + 3·bb). Both relations are taken as given; the theorems compute the derivatives of ww³/(ww + bb) and of p with respect to ww, at fixed bb.
-/

open Real

namespace WidthOfAMetalLineAt

/-- For positive ww and bb, the function ww³/(ww + bb), which equals K·l² at fixed delay, has the derivative ww²(2·ww + 3·bb)/(ww + bb)² with respect to the width ww. -/
theorem deriv_fixed_delay_width_function (ww bb : ℝ) (hww : 0 < ww) (hbb : 0 < bb) :
    deriv (fun ww ↦ ww ^ 3 / (ww + bb)) ww = ww ^ 2 * (2 * ww + 3 * bb) / (ww + bb) ^ 2 := by
  have hder : HasDerivAt (fun ww ↦ ww ^ 3 / (ww + bb)) _ ww :=
    ((hasDerivAt_id' _).fun_pow 3).fun_div ((hasDerivAt_id' _).add_const bb) (by positivity)
  rw [hder.deriv]
  ring

/-- For positive ww and bb, the growth exponent p = 2(ww + bb)/(2·ww + 3·bb) has the derivative 2·bb/(2·ww + 3·bb)² with respect to the width ww. -/
theorem deriv_width_growth_exponent (ww bb : ℝ) (hww : 0 < ww) (hbb : 0 < bb) :
    deriv (fun ww ↦ 2 * (ww + bb) / (2 * ww + 3 * bb)) ww = 2 * bb / (2 * ww + 3 * bb) ^ 2 := by
  have hder : HasDerivAt (fun ww ↦ 2 * (ww + bb) / (2 * ww + 3 * bb)) _ ww :=
    (((hasDerivAt_id' _).add_const bb).const_mul 2).fun_div (((hasDerivAt_id' _).const_mul 2).add_const (3 * bb)) (by positivity)
  rw [hder.deriv]
  ring

end WidthOfAMetalLineAt
